import Mathlib

/-!
# Yaw stiffness of a die on a square solder array, with and without a spurious twisting torque

A rigid, uniform square die of mass Ms and side n·p sits centred, at fixed gap, on an n×n array of molten solder joints with pitch p. Each joint connects round pads of radius a and has lateral stiffness k from surface tension. Displacements are small; gravity, joint mass and damping are neglected.

Taken as given: the joints' squared distances from the centre sum to S = n²p²(n²−1)/6; the yaw moment of inertia is I = Ms·n²p²/6; the squared lateral angular frequency is n²k/Ms; the squared yaw angular frequency is the yaw stiffness divided by I.

The correct yaw stiffness is K = kS, since turning a round pad about its own centre costs no energy. A wrong model adds a twisting stiffness ka² per joint, giving K_w = kn²[p²(n²−1)/6 + a²]. The theorems are algebraic identities, with n treated as a positive real number.
-/

open Real

namespace YawStiffnessOfADieOn

/-- In the wrong model, the squared yaw angular frequency K_w/I divided by the squared lateral angular frequency equals 1 − (1 − 6a²/p²)/n². -/
theorem wrong_model_squared_yaw_to_lateral_frequency_ratio (n p k a Ms : ℝ) (hn : 0 < n) (hp : 0 < p) (hk : 0 < k) (ha : 0 < a) (hMs : 0 < Ms) :
    k * n ^ 2 * (p ^ 2 * (n ^ 2 - 1) / 6 + a ^ 2) / (Ms * n ^ 2 * p ^ 2 / 6) / (n ^ 2 * k / Ms) = 1 - (1 - 6 * a ^ 2 / p ^ 2) / n ^ 2 := by
  field_simp
  ring

/-- For a die on a single joint (n = 1), the wrong model gives the squared yaw angular frequency (a/p)²·6k/Ms. -/
theorem wrong_model_single_joint_squared_yaw_frequency (p k a Ms : ℝ) (hp : 0 < p) (hk : 0 < k) (ha : 0 < a) (hMs : 0 < Ms) :
    k * 1 ^ 2 * (p ^ 2 * (1 ^ 2 - 1) / 6 + a ^ 2) / (Ms * 1 ^ 2 * p ^ 2 / 6) = (a / p) ^ 2 * 6 * k / Ms := by
  ring

/-- With the correct yaw stiffness K = kS, the squared yaw angular frequency K/I equals (n² − 1)k/Ms. -/
theorem correct_squared_yaw_frequency (n p k Ms : ℝ) (hn : 0 < n) (hp : 0 < p) (hk : 0 < k) (hMs : 0 < Ms) :
    k * n ^ 2 * p ^ 2 * (n ^ 2 - 1) / 6 / (Ms * n ^ 2 * p ^ 2 / 6) = (n ^ 2 - 1) * k / Ms := by
  field_simp

/-- For the die cut into n² squares of side p and mass Ms/n², the parallel-axis term (Ms/n²)·S and the squares' total moment of inertia about their own centres, Ms·p²/6, add up to I. -/
theorem die_inertia_parallel_axis_decomposition (n p Ms : ℝ) (hn : 0 < n) (hp : 0 < p) (hMs : 0 < Ms) :
    Ms / n ^ 2 * n ^ 2 * p ^ 2 * (n ^ 2 - 1) / 6 + Ms * p ^ 2 / 6 = Ms * n ^ 2 * p ^ 2 / 6 := by
  field_simp
  ring

/-- In the wrong model, the squared lateral angular frequency minus the squared yaw angular frequency equals (k/Ms)(1 − 6a²/p²), which does not depend on n. -/
theorem wrong_model_difference_of_squared_frequencies (n p k a Ms : ℝ) (hn : 0 < n) (hp : 0 < p) (hk : 0 < k) (ha : 0 < a) (hMs : 0 < Ms) :
    n ^ 2 * k / Ms - k * n ^ 2 * (p ^ 2 * (n ^ 2 - 1) / 6 + a ^ 2) / (Ms * n ^ 2 * p ^ 2 / 6) = k / Ms * (1 - 6 * a ^ 2 / p ^ 2) := by
  field_simp
  ring

end YawStiffnessOfADieOn
